import Mathlib

/-!
# Mobility maximum of a two-dimensional electron gas

The inverse low-field mobility 1/μ of a two-dimensional electron gas at fixed temperature is modelled as a sum of a Coulomb scattering term proportional to n⁻ᵃ and a growing term proportional to nᵇ, where n is the electron density per unit area and a, b > 0. The mobility is largest at the density n⁎. P and Q are the values of the Coulomb term and the growing term at n⁎, and the condition for the maximum enters as the premise Q = aP/b. C is an additional, density-independent contribution to 1/μ; it is present in the first theorem and absent in the second. The variable u = ln(n/n⁎) is the logarithmic distance from the peak. Without C, the ratio of the peak mobility to the mobility at u is (b exp(−au) + a exp(bu))/(a + b).
-/

open Real

namespace MobilityMaximumOfATwoDimensional

/-- With a density-independent scattering term C, the Coulomb share of the inverse mobility at the peak is b/(a + b) times one minus the share of C. -/
theorem coulomb_share_at_peak_with_constant_term (C a b P Q : ℝ) (hC : 0 < C) (ha : 0 < a) (hb : 0 < b) (hP : 0 < P) (eQ : Q = a * P / b) :
    P / (P + Q + C) = b / (a + b) * (1 - C / (P + Q + C)) := by
  subst eQ
  field_simp
  ring

/-- The inverse mobility at u minus that at the mirror point −u, in units of its value at the peak, equals 2(a sinh(bu) − b sinh(au))/(a + b). -/
theorem inverse_mobility_difference_at_mirror_densities (a b u : ℝ) (ha : 0 < a) (hb : 0 < b) :
    (b * exp ((-a) * u) + a * exp (b * u) - b * exp (a * u) - a * exp ((-b) * u)) / (a + b) = 2 * (a * sinh (b * u) - b * sinh (a * u)) / (a + b) := by
  simp only [Real.sinh_eq, Real.cosh_eq, Real.tanh_eq_sinh_div_cosh]
  field_simp
  ring

end MobilityMaximumOfATwoDimensional
